import Mathlib

/-!
# Two crossovers in the chlorine balance of a chlorosilane gas

An ideal gas of H₂, HCl, SiH₂Cl₂, SiCl₂ and SiCl₄ is in mutual equilibrium over silicon. Per H₂ molecule it contains x silicon atoms, h HCl molecules and 2x + y chlorine atoms. The excess chlorine y > 0 is carried by HCl (one atom each) and SiCl₄ (two each). Let h* be the value of h at which SiCl₄ holds half the gaseous silicon, and let u = h/h*; the fraction of silicon in SiCl₄ is then u²/(1 + u²).

In the theorems, xi is the scaled silicon content ξ = x/h* and et is the scaled excess chlorine η = y/h*. The silicon and chlorine balances give the scaled balance

η = u + 2ξu²/(1 + u²),

which is taken as a premise. The theorems evaluate its right-hand side at u = 1 and at u = η/2.
-/

open Real

namespace TwoCrossoversInTheChlorineBalance

/-- At u = 1, where SiCl₄ holds half the gaseous silicon, the scaled balance gives the excess chlorine η = 1 + ξ, that is, y = h* + x. -/
theorem excess_chlorine_when_sicl4_holds_half_the_silicon (xi : ℝ) (hxi : 0 < xi) :
    1 + 2 * xi * 1 ^ 2 / (1 + 1 ^ 2) = 1 + xi := by
  ring

/-- For η > 0 and silicon content ξ = 1/η + η/4, the value u = η/2, at which HCl and SiCl₄ share the excess chlorine equally, satisfies the scaled balance. -/
theorem equal_sharing_of_excess_chlorine_satisfies_balance (et : ℝ) (het : 0 < et) :
    et / 2 + 2 * (1 / et + et / 4) * (et / 2) ^ 2 / (1 + (et / 2) ^ 2) = et := by
  field_simp
  ring

end TwoCrossoversInTheChlorineBalance
